import Mathlib

/-!
# Oxygen three-isotope slopes: reduced mass in a one-way step and its combination with equilibrium exchange

CO₂ exchanges oxygen with water vapour and is then sampled by a classical one-way step. The three-isotope slope is ln α₁₇ / ln α₁₈, where α₁₇ and α₁₈ are the fractionation factors of ¹⁷O and ¹⁸O relative to ¹⁶O.

The one-way rate depends on the isotope only through μ^(−1/2), with reduced mass μ = (x + y)P/(x + y + P). Here x is the oxygen isotope mass, y the mass of the molecule's other atoms, and P the collision partner's mass.

The factors of successive steps multiply, so their logarithms add. A and B are the equilibrium and kinetic parts of ln α₁₈, and th and la are the equilibrium and kinetic slopes. Thus ln α₁₈ = A + B and ln α₁₇ = th·A + la·B. A and B are assumed to share a sign, made positive by inverting both fractionation factors if necessary.
-/

open Real

namespace OxygenThreeIsotopeSlopesReducedMass

/-- For positive masses x, y and P, the derivative of the logarithm of the reduced mass (x + y)P/(x + y + P) with respect to the isotope mass x is P/((x + y)(x + y + P)). -/
theorem deriv_log_reduced_mass_wrt_isotope_mass (x y P : ℝ) (hx : 0 < x) (hy : 0 < y) (hP : 0 < P) :
    deriv (fun x ↦ log ((x + y) * P / (x + y + P))) x = P / ((x + y) * (x + y + P)) := by
  have hder : HasDerivAt (fun x ↦ log ((x + y) * P / (x + y + P))) _ x :=
    ((((hasDerivAt_id' _).add_const y).mul_const P).fun_div (((hasDerivAt_id' _).add_const y).add_const P) (by positivity)).log (by positivity)
  rw [hder.deriv]
  field_simp
  ring

/-- For positive A, B, th and la, the combined slope (th·A + la·B)/(A + B) equals the equilibrium slope th minus the slope difference th − la times the kinetic share B/(A + B). -/
theorem combined_slope_eq_equilibrium_slope_sub_weighted_difference (A B th la : ℝ) (hA : 0 < A) (hB : 0 < B) (hth : 0 < th) (hla : 0 < la) :
    (th * A + la * B) / (A + B) = th - (th - la) * B / (A + B) := by
  field_simp
  ring

end OxygenThreeIsotopeSlopesReducedMass
